import Mathlib

/-!
# Boundary conditions for the voltage profile under a silicide contact

A current i0 enters a thin doped silicon layer uniformly along the front edge x = 0 of a rectangular TiSi₂ contact and leaves through the silicide, which is an equipotential. The contact has length ll along the current and width ww. The silicon has uniform sheet resistance rs, and the interface is ohmic with uniform contact resistivity. The transfer length lt is the square root of the contact resistivity divided by rs. The rear edge x = ll and the sides are insulated.

At distance x from the front edge, the voltage of the silicon relative to the silicide is V(x) = (i0·rs·lt/ww)·cosh((ll − x)/lt)/sinh(ll/lt). The current flowing in the silicon in the +x direction is −(ww/rs)·dV/dx.
-/

open Real

namespace BoundaryConditionsForTheVoltageProfile

/-- For the voltage profile V(x), the current in the silicon at the front edge x = 0, given by −(ww/rs)·dV/dx, equals the entering current i0. -/
theorem sheet_current_at_front_edge_eq_entering_current (i0 rs lt ll ww : ℝ) (hi0 : 0 < i0) (hrs : 0 < rs) (hlt : 0 < lt) (hll : 0 < ll)
    (hww : 0 < ww) :
    (-ww) / rs * deriv (fun x ↦ i0 * rs * lt / ww * cosh ((ll - x) / lt) / sinh (ll / lt)) 0 = i0 := by
  have hder : HasDerivAt (fun x ↦ i0 * rs * lt / ww * cosh ((ll - x) / lt) / sinh (ll / lt)) _ 0 :=
    ((((hasDerivAt_id' _).const_sub ll).div_const lt).cosh.const_mul (i0 * rs * lt / ww)).div_const (sinh (ll / lt))
  rw [hder.deriv]
  field_simp
  ring

/-- The derivative dV/dx of the voltage profile is zero at the insulated rear edge x = ll. -/
theorem voltage_gradient_at_rear_edge_eq_zero (i0 rs lt ll ww : ℝ) (hi0 : 0 < i0) (hrs : 0 < rs) (hlt : 0 < lt) (hll : 0 < ll)
    (hww : 0 < ww) :
    deriv (fun x ↦ i0 * rs * lt / ww * cosh ((ll - x) / lt) / sinh (ll / lt)) ll = 0 := by
  have hder : HasDerivAt (fun x ↦ i0 * rs * lt / ww * cosh ((ll - x) / lt) / sinh (ll / lt)) _ ll :=
    ((((hasDerivAt_id' _).const_sub ll).div_const lt).cosh.const_mul (i0 * rs * lt / ww)).div_const (sinh (ll / lt))
  rw [hder.deriv]
  norm_num

end BoundaryConditionsForTheVoltageProfile
